import Mathlib

/-!
# Stillinger–Weber angular energy at a simple cubic site with two neighbour shells

The Stillinger–Weber angular energy of an atom is a sum over unordered pairs of its neighbours. Each pair contributes the product of the two radial weights times (cos θ + 1/3)², where θ is their angle at the central atom. Energies are in units of Λε (angular strength times energy scale).

The atom sits in a simple cubic crystal with two shells inside the cutoff: 6 nearest neighbours of weight g > 0 and 12 second neighbours of weight k > 0. The weights sum to S = 6g + 12k, their squares to Q = 6g² + 12k². A Legendre expansion and cubic symmetry give the angular energy (2/9)(S² − 4Q). Removing one nearest neighbour, with all other atoms fixed, changes it by −(4/9)g(S − 4g). These two formulas and the numbers of pairs at each angle are taken as given; the theorems are algebraic identities for them.
-/

open Real

namespace StillingerWeberAngularEnergyAtA

/-- For two shells, the angular energy (2/9)(S² − 4Q) expands to (8/3)g² + 32gk + (64/3)k². -/
theorem two_shell_angular_energy_expanded (g k : ℝ) (hg : 0 < g) (hk : 0 < k) :
    2 / 9 * ((6 * g + 12 * k) ^ 2 - 4 * (6 * g ^ 2 + 12 * k ^ 2)) = 8 / 3 * g ^ 2 + 32 * g * k + 64 / 3 * k ^ 2 := by
  ring

/-- For two shells, (2/9)(S² − 4Q) equals the direct sum over neighbour pairs. That sum has 12 perpendicular and 3 opposite pairs in the first shell, 24 mixed pairs at each of the cosines 1/√2, −1/√2 and 0, and 24, 24, 12 and 6 pairs in the second shell at the cosines 1/2, −1/2, 0 and −1. -/
theorem two_shell_angular_energy_eq_pair_sum (g k : ℝ) (hg : 0 < g) (hk : 0 < k) :
    2 / 9 * ((6 * g + 12 * k) ^ 2 - 4 * (6 * g ^ 2 + 12 * k ^ 2)) = g ^ 2 * (12 / 9 + 3 * 4 / 9) + 24 * g * k * ((1 / √2 + 1 / 3) ^ 2 + (1 / 3 - 1 / √2) ^ 2 + 1 / 9) + k ^ 2 * (24 * (1 / 2 + 1 / 3) ^ 2 + 24 * (1 / 3 - 1 / 2) ^ 2 + 12 / 9 + 6 * 4 / 9) := by
  grind

/-- For two shells, the change −(4/9)g(S − 4g) on removing one nearest neighbour equals minus the sum over the pairs that neighbour belonged to. These are 4 perpendicular pairs and 1 opposite pair in the first shell, and 4 pairs with second neighbours at each of the cosines 1/√2, −1/√2 and 0. -/
theorem vacancy_angular_energy_change_eq_neg_lost_pair_sum (g k : ℝ) (hg : 0 < g) (hk : 0 < k) :
    (-4) / 9 * g * (6 * g + 12 * k - 4 * g) = -(g ^ 2 * (4 / 9 + 4 / 9) + 4 * g * k * ((1 / √2 + 1 / 3) ^ 2 + (1 / 3 - 1 / √2) ^ 2 + 1 / 9)) := by
  grind

end StillingerWeberAngularEnergyAtA
